import Mathlib

/-!
# Layer count and capacity of a 3D flash macro with folded staircases

A three-dimensional flash macro of length Lx and width Wx has n word-line layers. A vertical string occupies plan area ax and stores one bit per layer. Blocks are full-length strips with cell width Bx. Each block contacts every layer at both ends through non-overlapping landings of length sx and width wx. Folded into m side-by-side lanes, each staircase has length n·sx/m, leaving Lx − 2·n·sx/m for cells. Counts are treated as continuous, and only the staircases limit the stack height.

The smallest block pitch is max(Bx, m·wx). Counting Wx/Bx blocks is therefore right only for m ≤ Bx/wx; beyond that there are Wx/(m·wx). The ratio rho is (Bx/wx)/m. The reference design has Bx/wx lanes, N* = Lx·Bx/(4·sx·wx) layers and capacity C* = Wx·Lx²·Bx/(8·ax·sx·wx) bits.
-/

open Real

namespace LayerCountAndCapacityOfA

/-- The derivative of the single-lane capacity (Wx/ax)·n·(Lx − 2·n·sx) with respect to the layer count n is (Wx/ax)·(Lx − 4·n·sx). -/
theorem single_lane_capacity_derivative (Lx sx Wx ax n : ℝ) (hLx : 0 < Lx) (hsx : 0 < sx) (hWx : 0 < Wx) (hax : 0 < ax)
    (hn : 0 < n) :
    deriv (fun n ↦ Wx / ax * n * (Lx - 2 * n * sx)) n = Wx / ax * (Lx - 4 * n * sx) := by
  have hder : HasDerivAt (fun n ↦ Wx / ax * n * (Lx - 2 * n * sx)) _ n :=
    ((hasDerivAt_id' _).const_mul (Wx / ax)).fun_mul ((((hasDerivAt_id' _).const_mul 2).mul_const sx).const_sub Lx)
  rw [hder.deriv]
  ring

/-- With Lx/(4·sx) layers, the single-lane capacity is Wx·Lx²/(8·ax·sx). -/
theorem single_lane_capacity_at_stationary_layer_count (Lx sx Wx ax : ℝ) (hLx : 0 < Lx) (hsx : 0 < sx) (hWx : 0 < Wx) (hax : 0 < ax) :
    Wx / ax * (Lx / (4 * sx)) * (Lx - 2 * (Lx / (4 * sx)) * sx) = Wx * Lx ^ 2 / (8 * ax * sx) := by
  field_simp
  ring

/-- With m lanes, the layer count times the cell length equals m·Lx²/(8·sx) minus 2·sx/m times the squared deviation of n from m·Lx/(4·sx). -/
theorem layers_times_cell_length_completed_square (Lx sx n m : ℝ) (hLx : 0 < Lx) (hsx : 0 < sx) (hn : 0 < n) (hm : 0 < m) :
    n * (Lx - 2 * n * sx / m) = m * Lx ^ 2 / (8 * sx) - 2 * sx / m * (n - m * Lx / (4 * sx)) ^ 2 := by
  field_simp
  ring

/-- With m lanes and m·Lx/(4·sx) layers, the two staircases of a block together take half the macro length. -/
theorem staircases_take_half_length_at_optimal_layer_count (Lx sx m : ℝ) (hLx : 0 < Lx) (hsx : 0 < sx) (hm : 0 < m) :
    2 * (m * Lx / (4 * sx)) * sx / m = Lx / 2 := by
  field_simp
  ring

/-- If Wx/Bx blocks are counted, each with m·Lx/(4·sx) layers, their landings need a total area of half the footprint Lx·Wx times m·wx/Bx. -/
theorem landing_area_with_uncorrected_block_count (Lx sx Wx Bx wx m : ℝ) (hLx : 0 < Lx) (hsx : 0 < sx) (hWx : 0 < Wx) (hBx : 0 < Bx)
    (hwx : 0 < wx) (hm : 0 < m) :
    Wx / Bx * 2 * (m * Lx / (4 * sx)) * sx * wx = Lx * Wx / 2 * m * wx / Bx := by
  field_simp
  ring

/-- With block pitch m·wx and m·Lx/(4·sx) layers, the capacity equals C*, which does not depend on the lane count m. -/
theorem capacity_at_lane_limited_pitch_independent_of_lanes (Lx sx Wx Bx wx ax m : ℝ) (hLx : 0 < Lx) (hsx : 0 < sx) (hWx : 0 < Wx) (hBx : 0 < Bx)
    (hwx : 0 < wx) (hax : 0 < ax) (hm : 0 < m) :
    Wx / (m * wx) * Bx / ax * (m * Lx / (4 * sx)) * (Lx - 2 * (m * Lx / (4 * sx)) * sx / m) = Wx * Lx ^ 2 * Bx / (8 * ax * sx * wx) := by
  field_simp
  ring

/-- With N* layers and Bx/(wx·rho) lanes, the capacity formula that counts Wx/Bx blocks, the wrong count for rho &lt; 1, gives 2 − rho times C*. -/
theorem uncorrected_capacity_ratio_at_fixed_height (Lx sx Wx Bx wx ax rho : ℝ) (hLx : 0 < Lx) (hsx : 0 < sx) (hWx : 0 < Wx) (hBx : 0 < Bx)
    (hwx : 0 < wx) (hax : 0 < ax) (hrho : 0 < rho) :
    Wx / ax * (Lx * Bx / (4 * sx * wx)) * (Lx - 2 * (Lx * Bx / (4 * sx * wx)) * sx / (Bx / (wx * rho))) / (Wx * Lx ^ 2 * Bx / (8 * ax * sx * wx)) = 2 - rho := by
  field_simp
  ring

/-- With N* layers and Bx/(wx·rho) lanes, the capacity formula whose block pitch is the total lane width, the right pitch for rho ≤ 1, gives 1 − (1 − rho)² times C*. -/
theorem corrected_capacity_ratio_at_fixed_height (Lx sx Wx Bx wx ax rho : ℝ) (hLx : 0 < Lx) (hsx : 0 < sx) (hWx : 0 < Wx) (hBx : 0 < Bx)
    (hwx : 0 < wx) (hax : 0 < ax) (hrho : 0 < rho) :
    Wx / (Bx / (wx * rho) * wx) * Bx / ax * (Lx * Bx / (4 * sx * wx)) * (Lx - 2 * (Lx * Bx / (4 * sx * wx)) * sx / (Bx / (wx * rho))) / (Wx * Lx ^ 2 * Bx / (8 * ax * sx * wx)) = 1 - (1 - rho) ^ 2 := by
  field_simp
  ring

/-- With Bx/wx lanes and N* layers, one block stores Lx²·Bx²/(8·ax·sx·wx) bits. -/
theorem block_capacity_quadratic_in_cell_width (Lx sx Bx wx ax : ℝ) (hLx : 0 < Lx) (hsx : 0 < sx) (hBx : 0 < Bx) (hwx : 0 < wx)
    (hax : 0 < ax) :
    Bx / ax * (Lx * Bx / (4 * sx * wx)) * (Lx - 2 * (Lx * Bx / (4 * sx * wx)) * sx / (Bx / wx)) = Lx ^ 2 * Bx ^ 2 / (8 * ax * sx * wx) := by
  field_simp
  ring

end LayerCountAndCapacityOfA
